import Mathlib

/-!
# Interstitials released beneath an absorbing crystal surface

A crystal fills the depths x > 0. At time zero, one excess interstitial per unit area is released at the plane x = d. The interstitials diffuse with constant diffusivity D and are lost only at the surface x = 0, a perfect sink where their concentration keeps its equilibrium value. At time t after the release, the excess concentration per unit released dose is taken to be a spreading Gaussian centred at d minus an equal image Gaussian centred at −d:

G(x,t) = [exp(−(x − d)²/(4Dt)) − exp(−(x + d)²/(4Dt))] / √(4πDt).

In the theorems t, D and d are positive. The symbol flux denotes the interstitial flux into the surface per unit released dose, counted positive towards smaller x; by Fick's law it is D ∂G/∂x at x = 0.
-/

open Real

namespace InterstitialsReleasedBeneathAnAbsorbingCrystal

/-- At every time t > 0 the Gaussian and its image cancel at x = 0, so G(0,t) = 0, the condition for a perfect sink. -/
theorem excess_concentration_vanishes_at_surface (t D d : ℝ) (ht : 0 < t) (hD : 0 < D) (hd : 0 < d) :
    (exp ((-(0 - d) ^ 2) / (4 * D * t)) - exp ((-(0 + d) ^ 2) / (4 * D * t))) / √(4 * π * D * t) = 0 := by
  ring

/-- At time t > 0 the flux into the surface, D ∂G/∂x at x = 0, equals d·exp(−d²/(4Dt)) / (t·√(4πDt)). -/
theorem flux_into_surface_after_unit_release (t D d flux : ℝ) (ht : 0 < t) (hD : 0 < D) (hd : 0 < d)
    (eflux : flux = d * exp ((-d ^ 2) / (4 * D * t)) / (t * √(4 * π * D * t))) :
    D * deriv (fun x ↦ (exp ((-(x - d) ^ 2) / (4 * D * t)) - exp ((-(x + d) ^ 2) / (4 * D * t))) / √(4 * π * D * t)) 0 = flux := by
  subst eflux
  have hder : HasDerivAt (fun x ↦ (exp ((-(x - d) ^ 2) / (4 * D * t)) - exp ((-(x + d) ^ 2) / (4 * D * t))) / √(4 * π * D * t)) _ 0 :=
    (((((hasDerivAt_id' _).sub_const d).fun_pow 2).fun_neg.div_const (4 * D * t)).exp.fun_sub ((((hasDerivAt_id' _).add_const d).fun_pow 2).fun_neg.div_const (4 * D * t)).exp).div_const (√(4 * π * D * t))
  rw [hder.deriv]
  field_simp
  ring

end InterstitialsReleasedBeneathAnAbsorbingCrystal
